import Mathlib

/-!
# Critical point and reduced equation of state of a van der Waals fluid

A van der Waals fluid has the pressure p = kT/(v − b) − a/v², physically for v > b. Here k is Boltzmann's constant, T the temperature, v the volume per atom, b the excluded volume per atom and a the attraction constant in the per-atom convention; all are positive. The critical point is the horizontal inflection of an isotherm: ∂p/∂v = 0 and ∂²p/∂v² = 0 read kT/(v − b)² = 2a/v³ and kT/(v − b)³ = 3a/v⁴. Their solution, the critical volume v_c = 3b and critical temperature T_c = 8a/(27bk), is inserted as given in the theorems that use it. The reduced volume is vr = v/v_c and the reduced temperature is Tr = T/T_c. The symbol nA is Avogadro's constant, and lam is a positive factor rescaling b; in the theorem with lam, T is the critical temperature, held fixed.
-/

open Real

namespace CriticalPointAndReducedEquationOf

/-- The molar van der Waals pressure, with gas constant nA·k, molar volume nA·v, excluded volume nA·b and attraction constant nA²·a, equals the per-atom pressure kT/(v − b) − a/v². -/
theorem molar_pressure_eq_per_atom_pressure (a b k T nA v : ℝ) (ha : 0 < a) (hb : 0 < b) (hk : 0 < k) (hT : 0 < T) (hnA : 0 < nA)
    (hv : 0 < v) (hne : nA * v - nA * b ≠ 0) (hne1 : v - b ≠ 0) :
    nA * k * T / (nA * v - nA * b) - nA ^ 2 * a / (nA * v) ^ 2 = k * T / (v - b) - a / v ^ 2 := by
  field_simp

/-- At fixed temperature and for v ≠ b, the derivative of the pressure with respect to the volume per atom is −kT/(v − b)² + 2a/v³. -/
theorem pressure_volume_derivative (a b k T v : ℝ) (ha : 0 < a) (hb : 0 < b) (hk : 0 < k) (hT : 0 < T) (hv : 0 < v)
    (hne : v - b ≠ 0) (hne1 : (v - b) ^ 2 ≠ 0) :
    deriv (fun v ↦ k * T / (v - b) - a / v ^ 2) v = (-k) * T / (v - b) ^ 2 + 2 * a / v ^ 3 := by
  have hder : HasDerivAt (fun v ↦ k * T / (v - b) - a / v ^ 2) _ v :=
    ((hasDerivAt_const _ (k * T)).fun_div ((hasDerivAt_id' _).sub_const b) hne).fun_sub ((hasDerivAt_const _ a).fun_div ((hasDerivAt_id' _).fun_pow 2) (by positivity))
  rw [hder.deriv]
  field_simp
  ring

/-- The ratio of 2a/v³ to 3a/v⁴, the right-hand sides of the two critical-point conditions, is 2v/3. -/
theorem ratio_of_attraction_terms_in_critical_conditions (a v : ℝ) (ha : 0 < a) (hv : 0 < v) :
    2 * a / v ^ 3 / (3 * a / v ^ 4) = 2 * v / 3 := by
  field_simp

/-- The expression 2a(v − b)²/v³, which the zero-slope condition gives for kT, equals 8a/(27b) at v = 3b. -/
theorem thermal_energy_at_critical_volume (a b : ℝ) (ha : 0 < a) (hb : 0 < b) :
    2 * a * (2 * b) ^ 2 / (3 * b) ^ 3 = 8 * a / (27 * b) := by
  field_simp
  ring

/-- On the isotherm T = 8a/(27bk), the derivative of the pressure with respect to v vanishes at v = 3b. -/
theorem critical_isotherm_has_zero_slope_at_critical_volume (a b k : ℝ) (ha : 0 < a) (hb : 0 < b) (hk : 0 < k) (hne : 3 * b - b ≠ 0) :
    deriv (fun v ↦ k * (8 * a / (27 * b * k)) / (v - b) - a / v ^ 2) (3 * b) = 0 := by
  have hder : HasDerivAt (fun v ↦ k * (8 * a / (27 * b * k)) / (v - b) - a / v ^ 2) _ (3 * b) :=
    ((hasDerivAt_const _ (k * (8 * a / (27 * b * k)))).fun_div ((hasDerivAt_id' _).sub_const b) (by positivity)).fun_sub ((hasDerivAt_const _ a).fun_div ((hasDerivAt_id' _).fun_pow 2) (by positivity))
  rw [hder.deriv]
  field_simp
  ring

/-- At T = 8a/(27bk) and v = 3b, the repulsive pressure term kT/(v − b) equals 4a/(27b²). -/
theorem repulsive_term_at_critical_point (a b k : ℝ) (ha : 0 < a) (hb : 0 < b) (hk : 0 < k) (hne : 3 * b - b ≠ 0) :
    k * (8 * a / (27 * b * k)) / (3 * b - b) = 4 * a / (27 * b ^ 2) := by
  field_simp
  ring

/-- At T = 8a/(27bk) and v = 3b, the pressure is p_c = a/(27b²). -/
theorem critical_pressure (a b k : ℝ) (ha : 0 < a) (hb : 0 < b) (hk : 0 < k) (hne : 3 * b - b ≠ 0) :
    k * (8 * a / (27 * b * k)) / (3 * b - b) - a / (3 * b) ^ 2 = a / (27 * b ^ 2) := by
  field_simp
  ring

/-- At T = 8a/(27bk) and v = 3b, the compressibility factor pv/(kT) is 3/8 for all positive a and b. -/
theorem critical_compressibility_factor_eq_three_eighths (a b k : ℝ) (ha : 0 < a) (hb : 0 < b) (hk : 0 < k) (hne : 3 * b - b ≠ 0) :
    (k * (8 * a / (27 * b * k)) / (3 * b - b) - a / (3 * b) ^ 2) * (3 * b) / (k * (8 * a / (27 * b * k))) = 3 / 8 := by
  field_simp
  ring

/-- With excluded volume lam·b and attraction constant 27kT·lam·b/8, chosen to keep the critical temperature at T, the pressure at the critical volume 3·lam·b is kT/(8b) divided by lam. -/
theorem critical_pressure_scales_inversely_with_excluded_volume (b k T lam : ℝ) (hb : 0 < b) (hk : 0 < k) (hT : 0 < T) (hlam : 0 < lam)
    (hne : 3 * lam * b - lam * b ≠ 0) :
    k * T / (3 * lam * b - lam * b) - 27 * k * T * lam * b / 8 / (3 * lam * b) ^ 2 = k * T / (8 * b) / lam := by
  field_simp
  ring

/-- At temperature Tr·T_c and volume per atom 3b·vr, with vr ≠ 1/3, the pressure is 8a·Tr/(27b²(3vr − 1)) − a/(9b²·vr²). -/
theorem pressure_in_reduced_variables (a b k vr Tr : ℝ) (ha : 0 < a) (hb : 0 < b) (hk : 0 < k) (hvr : 0 < vr) (hTr : 0 < Tr)
    (hne : 3 * b * vr - b ≠ 0) (hne1 : 27 * b ^ 2 * (3 * vr - 1) ≠ 0) :
    k * (Tr * 8 * a / (27 * b * k)) / (3 * b * vr - b) - a / (3 * b * vr) ^ 2 = 8 * a * Tr / (27 * b ^ 2 * (3 * vr - 1)) - a / (9 * b ^ 2 * vr ^ 2) := by
  field_simp
  ring

/-- At temperature Tr·T_c and volume per atom 3b·vr, with vr ≠ 1/3, the reduced pressure p_r = p/(a/(27b²)) satisfies (p_r + 3/vr²)(3vr − 1) = 8Tr. -/
theorem reduced_equation_of_state (a b k vr Tr : ℝ) (ha : 0 < a) (hb : 0 < b) (hk : 0 < k) (hvr : 0 < vr) (hTr : 0 < Tr)
    (hne : 3 * b * vr - b ≠ 0) :
    ((k * (Tr * 8 * a / (27 * b * k)) / (3 * b * vr - b) - a / (3 * b * vr) ^ 2) / (a / (27 * b ^ 2)) + 3 / vr ^ 2) * (3 * vr - 1) = 8 * Tr := by
  grind

end CriticalPointAndReducedEquationOf
